import Mathlib

/-!
# Cation exchange and composition in an atomic layer deposition supercycle

An oxide film grows by atomic layer deposition in identical supercycles: ms cycles adding ga cations A each, then ns cycles adding gb cations B each (for example Mg and Al). Counts are per unit area and supercycle; ordinary growth supplies a = ms·ga and b = ns·gb. In the first B cycle only, some A cations leave and B cations of equal total charge replace them; the oxygen stays. With charge numbers za and zb, rr = za/zb cations B enter per cation A removed. The symbols u and w denote numbers of A cations removed by exchange. A total removal w leaves D(w) = a+b−(1−rr)·w cations, with B fraction f(w) = (b+rr·w)/D(w). The factor lam scales both block lengths ms and ns, and xs is a given B fraction. All variables are positive reals; denominators are assumed nonzero.
-/

open Real

namespace CationExchangeAndCompositionInAn

/-- Removing w cations A and inserting (za/zb)·w cations B leaves the total cation charge at za·a + zb·b. -/
theorem exchange_conserves_cation_charge (a b w za zb : ℝ) (ha : 0 < a) (hb : 0 < b) (hw : 0 < w) (hza : 0 < za) (hzb : 0 < zb) :
    za * (a - w) + zb * (b + za / zb * w) = za * a + zb * b := by
  field_simp
  ring

/-- The B fractions for total exchanges w and u differ by f(w) − f(u) = (w − u)(rr·a + b)/(D(u)·D(w)). -/
theorem fraction_difference_between_two_exchanges (a b u w rr : ℝ) (ha : 0 < a) (hb : 0 < b) (hu : 0 < u) (hw : 0 < w) (hrr : 0 < rr)
    (hne : a + b - (1 - rr) * w ≠ 0) (hne1 : a + b - (1 - rr) * u ≠ 0)
    (hne2 : (a + b - (1 - rr) * u) * (a + b - (1 - rr) * w) ≠ 0) :
    (b + rr * w) / (a + b - (1 - rr) * w) - (b + rr * u) / (a + b - (1 - rr) * u) = (w - u) * (rr * a + b) / ((a + b - (1 - rr) * u) * (a + b - (1 - rr) * w)) := by
  grind

/-- At fixed a, b and rr, the derivative of the B fraction with respect to the total exchange w is (rr·a + b)/D(w)². -/
theorem fraction_derivative_with_respect_to_exchange (a b w rr : ℝ) (ha : 0 < a) (hb : 0 < b) (hw : 0 < w) (hrr : 0 < rr)
    (hne : a + b - (1 - rr) * w ≠ 0) (hne1 : (a + b - (1 - rr) * w) ^ 2 ≠ 0) :
    deriv (fun w ↦ (b + rr * w) / (a + b - (1 - rr) * w)) w = (rr * a + b) / (a + b - (1 - rr) * w) ^ 2 := by
  have hder : HasDerivAt (fun w ↦ (b + rr * w) / (a + b - (1 - rr) * w)) _ w :=
    (((hasDerivAt_id' _).const_mul rr).const_add b).fun_div (((hasDerivAt_id' _).const_mul (1 - rr)).const_sub (a + b)) hne
  rw [hder.deriv]
  ring

/-- An exchange u shifts the B fraction from its exchange-free value b/(a + b) by u(rr·a + b)/((a + b)·D(u)). -/
theorem fraction_shift_caused_by_exchange (a b u rr : ℝ) (ha : 0 < a) (hb : 0 < b) (hu : 0 < u) (hrr : 0 < rr)
    (hne : a + b - (1 - rr) * u ≠ 0) (hne1 : (a + b) * (a + b - (1 - rr) * u) ≠ 0) :
    (b + rr * u) / (a + b - (1 - rr) * u) - b / (a + b) = u * (rr * a + b) / ((a + b) * (a + b - (1 - rr) * u)) := by
  grind

/-- With one exchange u per supercycle, one minus the B fraction equals the retained A count ms·ga − u divided by the total number of retained cations. -/
theorem one_minus_b_fraction_eq_retained_a_fraction (u ga gb ms ns rr : ℝ) (hu : 0 < u) (hga : 0 < ga) (hgb : 0 < gb) (hms : 0 < ms)
    (hns : 0 < ns) (hrr : 0 < rr) (hne : ms * ga + ns * gb - (1 - rr) * u ≠ 0) :
    1 - (ns * gb + rr * u) / (ms * ga + ns * gb - (1 - rr) * u) = (ms * ga - u) / (ms * ga + ns * gb - (1 - rr) * u) := by
  grind

/-- When the ordinary counts a and b are both multiplied by lam and the exchange u stays fixed, the B fraction differs from b/(a + b) by u(rr·a + b)/((a + b)(lam·(a + b) − (1 − rr)·u)). -/
theorem fraction_shift_for_scaled_blocks (a b u lam rr : ℝ) (ha : 0 < a) (hb : 0 < b) (hu : 0 < u) (hlam : 0 < lam) (hrr : 0 < rr)
    (hne : lam * (a + b) - (1 - rr) * u ≠ 0)
    (hne1 : (a + b) * (lam * (a + b) - (1 - rr) * u) ≠ 0) :
    (lam * b + rr * u) / (lam * (a + b) - (1 - rr) * u) - b / (a + b) = u * (rr * a + b) / ((a + b) * (lam * (a + b) - (1 - rr) * u)) := by
  grind

/-- If the exchange u is wrongly counted in every B cycle, for a total of ns·u, the resulting expression for the B fraction is unchanged when ms and ns are both multiplied by lam. -/
theorem miscounted_fraction_invariant_under_block_scaling (u ga gb ms ns lam rr : ℝ) (hu : 0 < u) (hga : 0 < ga) (hgb : 0 < gb) (hms : 0 < ms)
    (hns : 0 < ns) (hlam : 0 < lam) (hrr : 0 < rr)
    (hne : lam * ms * ga + lam * ns * gb - (1 - rr) * lam * ns * u ≠ 0)
    (hne1 : ms * ga + ns * gb - (1 - rr) * ns * u ≠ 0) :
    lam * ns * (gb + rr * u) / (lam * ms * ga + lam * ns * gb - (1 - rr) * lam * ns * u) = ns * (gb + rr * u) / (ms * ga + ns * gb - (1 - rr) * ns * u) := by
  field_simp

/-- Substituting the total exchange (xs·(a + b) − b)/(rr + (1 − rr)·xs) into the formula f for the B fraction gives xs. -/
theorem inferred_exchange_reproduces_given_fraction (a b rr xs : ℝ) (ha : 0 < a) (hb : 0 < b) (hrr : 0 < rr) (hxs : 0 < xs)
    (hne : a + b - (1 - rr) * ((xs * (a + b) - b) / (rr + (1 - rr) * xs)) ≠ 0)
    (hne1 : rr + (1 - rr) * xs ≠ 0) :
    (b + rr * ((xs * (a + b) - b) / (rr + (1 - rr) * xs))) / (a + b - (1 - rr) * ((xs * (a + b) - b) / (rr + (1 - rr) * xs))) = xs := by
  grind

end CationExchangeAndCompositionInAn
